import Mathlib

/-!
# Hydrogen in a pressurised solvent: the Krichevsky–Kasarnovsky–Ilinskaya equation

A solvent (1) holds dissolved hydrogen (2) at temperature T and pressure P. The amounts are n1 and n2, with mole fractions x₂ = x = n2/(n1 + n2) and x₁ = 1 − x₂. The solvent obeys the Margules form ln γ₁ = a·x₂², where a = A/RT. The hydrogen fugacity f₂ obeys ln(f₂/x₂) = ln Hₛ + w·p + a(x₁² − 1). Here p is P minus the solvent's vapour pressure, Hₛ is Henry's constant at p = 0, and w = v₂∞/RT, with v₂∞ hydrogen's pressure-independent partial molar volume at infinite dilution. Likewise w1 = v₁/RT, with v₁ the pure solvent's molar volume. In the derivative with respect to n2, k is ln Hₛ. In the derivative with respect to p, k and m are the coefficients of an assumed saturation curve x₂ = k·p + m·p². All variables are taken positive.
-/

open Real

namespace HydrogenInAPressurisedSolventThe

/-- Take the liquid's Gibbs energy over RT, apart from reference terms, as n1(ln x₁ + a·x₂² + w1·p) + n2(k + ln x₂ + a(x₁² − 1) + w·p). Its derivative with respect to n2 at fixed n1 and p is k + ln x₂ + a(x₁² − 1) + w·p, the expression for ln f₂. -/
theorem gibbs_energy_derivative_eq_log_gas_fugacity (a p w w1 k n1 n2 : ℝ) (ha : 0 < a) (hp : 0 < p) (hw : 0 < w) (hw1 : 0 < w1) (hk : 0 < k)
    (hn1 : 0 < n1) (hn2 : 0 < n2) :
    deriv (fun n2 ↦ n1 * (log (n1 / (n1 + n2)) + a * (n2 / (n1 + n2)) ^ 2 + w1 * p) + n2 * (k + log (n2 / (n1 + n2)) + a * ((n1 / (n1 + n2)) ^ 2 - 1) + w * p)) n2 = k + log (n2 / (n1 + n2)) + a * ((n1 / (n1 + n2)) ^ 2 - 1) + w * p := by
  have hder : HasDerivAt (fun n2 ↦ n1 * (log (n1 / (n1 + n2)) + a * (n2 / (n1 + n2)) ^ 2 + w1 * p) + n2 * (k + log (n2 / (n1 + n2)) + a * ((n1 / (n1 + n2)) ^ 2 - 1) + w * p)) _ n2 :=
    ((((((hasDerivAt_const _ n1).fun_div ((hasDerivAt_id' _).const_add n1) (by positivity)).log (by positivity)).fun_add ((((hasDerivAt_id' _).fun_div ((hasDerivAt_id' _).const_add n1) (by positivity)).fun_pow 2).const_mul a)).add_const (w1 * p)).const_mul n1).fun_add ((hasDerivAt_id' _).fun_mul ((((((hasDerivAt_id' _).fun_div ((hasDerivAt_id' _).const_add n1) (by positivity)).log (by positivity)).const_add k).fun_add (((((hasDerivAt_const _ n1).fun_div ((hasDerivAt_id' _).const_add n1) (by positivity)).fun_pow 2).sub_const 1).const_mul a)).add_const (w * p)))
  rw [hder.deriv]
  field_simp
  ring

/-- The composition factors of the two activity terms, x₂² for the solvent and x₁² − 1 for the gas, weighted by their mole fractions, sum to −x₂²: x₁x₂² + x₂(x₁² − 1) = −x₂². -/
theorem weighted_margules_factors_eq_neg_gas_fraction_sq (x : ℝ) (hx : 0 < x) :
    (1 - x) * x ^ 2 + x * ((1 - x) ^ 2 - 1) = -x ^ 2 := by
  ring

/-- Along the curve x₂ = k·p + m·p², the sum of the pressure and activity terms of ln(f₂/x₂), w·p + a(x₁² − 1), has the derivative w − 2a·x₁(k + 2m·p) with respect to p, where k + 2m·p is dx₂/dp. -/
theorem slope_along_quadratic_saturation_curve (a p w k m : ℝ) (ha : 0 < a) (hp : 0 < p) (hw : 0 < w) (hk : 0 < k) (hm : 0 < m) :
    deriv (fun p ↦ w * p + a * ((1 - k * p - m * p ^ 2) ^ 2 - 1)) p = w - 2 * a * (1 - k * p - m * p ^ 2) * (k + 2 * m * p) := by
  have hder : HasDerivAt (fun p ↦ w * p + a * ((1 - k * p - m * p ^ 2) ^ 2 - 1)) _ p :=
    ((hasDerivAt_id' _).const_mul w).fun_add (((((((hasDerivAt_id' _).const_mul k).const_sub 1).fun_sub (((hasDerivAt_id' _).fun_pow 2).const_mul m)).fun_pow 2).sub_const 1).const_mul a)
  rw [hder.deriv]
  ring

end HydrogenInAPressurisedSolventThe
